import Mathlib

/-!
# Strain energy and elastic softening of a trigonal crystal

An unstressed trigonal crystal (class D3, C3v or D3d) undergoes a small uniform strain. The z axis is the threefold axis; x lies along a twofold axis or a mirror normal. The energy density W is quadratic in the Voigt strains e₁ = e_xx, e₂ = e_yy, e₃ = e_zz, e₄ = 2e_yz, e₅ = 2e_xz, e₆ = 2e_xy, and the stiffnesses are cij = ∂²W/∂eᵢ∂eⱼ.

In the first theorem x1 = e₁ + e₂ and x3 = e₃. In the second, x1 = e₁ − e₂ and x4 = e₄, or equally x1 = e₆ and x4 = e₅.

In a softening model, an internal coordinate ξ adds eta·ξ·dil + kk·ξ²/2 to W, where dil = e₁ + e₂ + e₃, kk is the stiffness of ξ and eta the coupling strength. In the last theorem the cij are the values without this coupling, and s = eta²/kk.
-/

open Real

namespace StrainEnergyAndElasticSofteningOf

/-- The part of the strain energy that depends on e₁ + e₂ and e₃ is a weighted sum of two squares, with weights (c11 + c12)/4 and (c33 − 2c13²/(c11 + c12))/2. -/
theorem normal_strain_energy_eq_sum_of_squares (x1 x3 c13 c11 c12 c33 : ℝ) (hc11 : 0 < c11) (hc12 : 0 < c12) (hc33 : 0 < c33) :
    (c11 + c12) * x1 ^ 2 / 4 + c13 * x1 * x3 + c33 * x3 ^ 2 / 2 = (c11 + c12) * (x1 + 2 * c13 * x3 / (c11 + c12)) ^ 2 / 4 + (c33 - 2 * c13 ^ 2 / (c11 + c12)) * x3 ^ 2 / 2 := by
  field_simp
  ring

/-- The part of the strain energy in which c14 couples x1 to the shear strain x4 is a weighted sum of two squares, with weights c44/2 and (c11 − c12 − 2c14²/c44)/4. -/
theorem shear_coupled_energy_eq_sum_of_squares (x1 x4 c14 c11 c12 c44 : ℝ) (hc11 : 0 < c11) (hc12 : 0 < c12) (hc44 : 0 < c44) :
    (c11 - c12) * x1 ^ 2 / 4 + c14 * x1 * x4 + c44 * x4 ^ 2 / 2 = c44 * (x4 + c14 * x1 / c44) ^ 2 / 2 + (c11 - c12 - 2 * c14 ^ 2 / c44) * x1 ^ 2 / 4 := by
  field_simp
  ring

/-- At ξ = −eta·dil/kk, the coupling energy and the internal coordinate's own energy add up to −(eta²/kk)·dil²/2. -/
theorem relaxed_internal_coordinate_energy (dil kk eta : ℝ) (hkk : 0 < kk) (heta : 0 < eta) :
    eta * ((-eta) * dil / kk) * dil + kk * ((-eta) * dil / kk) ^ 2 / 2 = (-(eta ^ 2 / kk)) * dil ^ 2 / 2 := by
  field_simp
  ring

/-- When c11, c12, c13 and c33 are each lowered by s, the stability margin c33(c11 + c12) − 2c13² changes linearly in s, with slope −(c11 + c12 + 2c33 − 4c13). -/
theorem softened_stability_margin_linear_in_s (c13 c11 c12 c33 s : ℝ) (hc11 : 0 < c11) (hc12 : 0 < c12) (hc33 : 0 < c33) (hs : 0 < s) :
    (c11 + c12 - 2 * s) * (c33 - s) - 2 * (c13 - s) ^ 2 = c33 * (c11 + c12) - 2 * c13 ^ 2 - s * (c11 + c12 + 2 * c33 - 4 * c13) := by
  ring

end StrainEnergyAndElasticSofteningOf
